import Mathlib

/-!
# Saturation current and cutoff frequency of a velocity-saturated transistor

An n-channel transistor has channel width W, channel length L and gate capacitance per area Cx. V is the gate-source voltage minus the constant threshold voltage. At channel potential φ, the mobile charge per area has magnitude Cx·(V − φ). Carriers drift at speed mob·F/(1 + F/Ec) in a field of magnitude F up to Ec, and at the constant speed vsat above it; mob is the low-field mobility, Ec = 2·vsat/mob and Vc = Ec·L. Vdsat is the drain-source voltage at which the field at the drain end reaches Ec. From there on the drain current stays at Isat, and gmod is its derivative with respect to V, the transconductance. The gate capacitance W·L·Cx lies entirely between gate and source, and fcut is the frequency (not angular) at which the small-signal current gain has magnitude one.
-/

open Real

namespace SaturationCurrentAndCutoffFrequencyOf

/-- At the field Ec, the low-field branch of the velocity law gives the saturated velocity vsat. -/
theorem speed_at_critical_field_eq_saturated_velocity (vsat mob Ec : ℝ) (hvsat : 0 < vsat) (hmob : 0 < mob) (eEc : Ec = 2 * vsat / mob) :
    mob * Ec / (1 + Ec / Ec) = vsat := by
  subst eEc
  field_simp
  ring

/-- At the drain voltage Vdsat, the mobile charge at the drain end, moving at vsat, carries the current Isat = W·Cx·vsat·V²/(V + Vc). -/
theorem drain_end_current_at_vdsat_eq_saturation_current (V L W Cx vsat mob Ec Vc Isat Vdsat : ℝ) (hV : 0 < V) (hL : 0 < L) (hW : 0 < W)
    (hCx : 0 < Cx) (hvsat : 0 < vsat) (hmob : 0 < mob) (eEc : Ec = 2 * vsat / mob)
    (eVc : Vc = Ec * L) (eIsat : Isat = W * Cx * vsat * V ^ 2 / (V + Vc))
    (eVdsat : Vdsat = V * Vc / (V + Vc)) :
    W * Cx * vsat * (V - Vdsat) = Isat := by
  subst eVdsat eIsat eVc eEc
  field_simp
  ring

/-- The derivative of the saturation current with respect to the overdrive V is gmod = W·Cx·vsat·(1 − (Vc/(V + Vc))²). -/
theorem deriv_saturation_current_eq_transconductance (V L W Cx vsat mob Ec Vc gmod : ℝ) (hV : 0 < V) (hL : 0 < L) (hW : 0 < W) (hCx : 0 < Cx)
    (hvsat : 0 < vsat) (hmob : 0 < mob) (eEc : Ec = 2 * vsat / mob) (eVc : Vc = Ec * L)
    (egmod : gmod = W * Cx * vsat * (1 - (Vc / (V + Vc)) ^ 2)) :
    deriv (fun V ↦ W * Cx * vsat * V ^ 2 / (V + 2 * vsat / mob * L)) V = gmod := by
  subst egmod eVc eEc
  have hder : HasDerivAt (fun V ↦ W * Cx * vsat * V ^ 2 / (V + 2 * vsat / mob * L)) _ V :=
    (((hasDerivAt_id' _).fun_pow 2).const_mul (W * Cx * vsat)).fun_div ((hasDerivAt_id' _).add_const (2 * vsat / mob * L)) (by positivity)
  rw [hder.deriv]
  field_simp
  ring

/-- The derivative of the saturation current with respect to V, divided by 2π times the gate capacitance W·L·Cx, is fcut = vsat/(2π·L)·(1 − (Vc/(V + Vc))²). -/
theorem transconductance_over_two_pi_gate_capacitance_eq_cutoff_frequency (V L W Cx vsat mob Ec Vc fcut : ℝ) (hV : 0 < V) (hL : 0 < L) (hW : 0 < W) (hCx : 0 < Cx)
    (hvsat : 0 < vsat) (hmob : 0 < mob) (eEc : Ec = 2 * vsat / mob) (eVc : Vc = Ec * L)
    (efcut : fcut = vsat / (2 * π * L) * (1 - (Vc / (V + Vc)) ^ 2)) :
    deriv (fun V ↦ W * Cx * vsat * V ^ 2 / (V + 2 * vsat / mob * L)) V / (2 * π * W * L * Cx) = fcut := by
  subst efcut eVc eEc
  have hder : HasDerivAt (fun V ↦ W * Cx * vsat * V ^ 2 / (V + 2 * vsat / mob * L)) _ V :=
    (((hasDerivAt_id' _).fun_pow 2).const_mul (W * Cx * vsat)).fun_div ((hasDerivAt_id' _).add_const (2 * vsat / mob * L)) (by positivity)
  rw [hder.deriv]
  field_simp
  ring

end SaturationCurrentAndCutoffFrequencyOf
